import Mathlib

/-!
# Free-energy barrier and interface energy of a crystal–melt front in a phase-field model

A phase field p equals 1 in the crystal and 0 in the melt. The free-energy density is (ε²/2)|∇p|² + f(p), with f(p) = Wp²(1−p)² − g·h(p) and interpolation function h(p) = p²(3−2p). The following are taken as given: f is stationary at p* = (1−3g/W)/2, the maximum separating the two phases when |g| < W/3; a planar front moving with velocity v has the profile p = ½[1 − tanh((x−vt)/(2δ))] with δ = ε/√(2W); and its interface energy, with the dividing surface at p = 1/2, is ε²/(6δ).

In the theorems, WS is the double-well coefficient W > 0, gS the driving force g (free-energy density of melt minus crystal), pstarS the stationary point p*, q a value of the phase field, hS the value h(q), eS the positive square root ε of the gradient coefficient ε², and dS the width parameter δ.
-/

open Real

namespace FreeEnergyBarrierAndInterfaceEnergy

/-- The free-energy density at p* = (1 − 3g/W)/2 minus that of the crystal is f(p*) − f(1) = W(1 − p*)³(1 + p*)/3. -/
theorem barrier_height_from_crystal (gS WS pstarS : ℝ) (hWS : 0 < WS) (epstarS : pstarS = (1 - 3 * gS / WS) / 2) :
    WS * pstarS ^ 2 * (1 - pstarS) ^ 2 - gS * (pstarS ^ 2 * (3 - 2 * pstarS)) - (WS * 1 ^ 2 * (1 - 1) ^ 2 - gS * (1 ^ 2 * (3 - 2 * 1))) = WS * (1 - pstarS) ^ 3 * (1 + pstarS) / 3 := by
  subst epstarS
  field_simp
  ring

/-- The interpolation function h(q) = q²(3 − 2q) satisfies h(1 − q) = 1 − h(q). -/
theorem interpolation_function_symmetry (q hS : ℝ) (ehS : hS = q ^ 2 * (3 - 2 * q)) :
    (1 - q) ^ 2 * (3 - 2 * (1 - q)) = 1 - hS := by
  subst ehS
  ring

/-- With the width parameter δ = ε/√(2W), the expression ε²/(6δ) for the interface energy equals Wδ/3. -/
theorem interface_energy_expressions_agree (eS WS dS : ℝ) (heS : 0 < eS) (hWS : 0 < WS) (edS : dS = eS / √(2 * WS)) :
    eS ^ 2 / (6 * dS) = WS * dS / 3 := by
  subst edS
  field_simp
  rw [Real.sq_sqrt (by positivity)]
  ring

end FreeEnergyBarrierAndInterfaceEnergy
